import Mathlib

/-!
# Heat flux at a filler sphere and optimum filler fraction of a thermal paste

A thermal paste consists of a matrix and highly conducting filler. A single filler sphere of radius b is isothermal and sits in a matrix of conductivity k. Far away the temperature gradient is G along the polar axis. At distance r from the centre and polar angle th, the temperature relative to the sphere is G cos(th) (r − b³/r²), and qsurf is the radial heat flux at r = b.

In the loaded paste, at filler volume fraction f, the conductivity is proportional to (1 − f)⁻³. Pressed at fixed pressure, the layer keeps a thickness proportional to (1 − f/fm)⁻ᵖ, where fm is the fraction at which the paste jams and p is the exponent of the yield stress. For fm < 1 and 0 < p < 3fm, the ratio of thickness to conductivity is least at the filler fraction fo = (3fm − p)/(3 − p).
-/

open Real

namespace HeatFluxAtAFillerSphere

/-- For the given temperature field, the radial heat flux at the surface of the sphere is −3kG cos(th). -/
theorem radial_flux_at_isothermal_sphere_surface (b G k th qsurf : ℝ) (hb : 0 < b) (hG : 0 < G) (hk : 0 < k) (hth : 0 < th)
    (eqsurf : qsurf = (-k) * deriv (fun r ↦ G * cos th * (r - b ^ 3 / r ^ 2)) b) :
    qsurf = (-3) * k * G * cos th := by
  subst eqsurf
  have hder : HasDerivAt (fun r ↦ G * cos th * (r - b ^ 3 / r ^ 2)) _ b :=
    ((hasDerivAt_id' _).fun_sub ((hasDerivAt_const _ (b ^ 3)).fun_div ((hasDerivAt_id' _).fun_pow 2) (by positivity))).const_mul (G * cos th)
  rw [hder.deriv]
  field_simp
  ring

/-- The jamming fraction minus the optimum filler fraction equals p(1 − fm)/(3 − p). -/
theorem jamming_fraction_sub_optimum_filler_fraction (fm p fo : ℝ) (hfm : 0 < fm) (hp : 0 < p) (hne : 3 - p ≠ 0)
    (efo : fo = (3 * fm - p) / (3 - p)) :
    fm - fo = p * (1 - fm) / (3 - p) := by
  subst efo
  field_simp
  ring

end HeatFluxAtAFillerSphere
